import Mathlib

/-!
# Limiting current and potential drop at a plating microdisk with migration

Metal is plated at its limiting current on a disk electrode in an insulating plane, from a still, steady, electroneutral bath. xi is the oblate spheroidal coordinate, zero on the disk. The ideal dilute bath holds the salt M⁺A⁻ (bulk concentration c*) and an inert 1:1 salt with the same anion (bulk concentration ss). bb = ss + c* is the bulk anion concentration, and e1 = c*/ss. D1, D2, D3 are the constant diffusion coefficients of metal ion, inert cation and anion; cmet, cplus, y are their respective local concentrations. Fluxes follow the Nernst–Planck equation. The inert cation and the anion carry no flux, so the electrostatic potential in units of RT/F is ψ = log(y/bb), and cplus = bb·ss/y. Electroneutrality gives cmet = y − bb·ss/y. R is the gas constant, T the temperature and F the Faraday constant.
-/

open Real

namespace LimitingCurrentAndPotentialDropAt

/-- For xi > 0, the function u = 1 − (2/π)·arctan xi satisfies (1 + xi²)·du/dxi = −2/π, a once-integrated form of Laplace's equation for a function of xi alone. -/
theorem disk_function_first_integral (xi : ℝ) (hxi : 0 < xi) :
    (1 + xi ^ 2) * deriv (fun xi ↦ 1 - 2 * arctan xi / π) xi = (-2) / π := by
  have hder : HasDerivAt (fun xi ↦ 1 - 2 * arctan xi / π) _ xi :=
    (((hasDerivAt_id' _).arctan.const_mul 2).div_const π).const_sub 1
  rw [hder.deriv]
  field_simp

/-- With cplus = bb·ss/y and ψ = log(y/bb), dcplus/dy = −cplus·dψ/dy: the diffusion and migration terms of the inert cation cancel. -/
theorem inert_cation_diffusion_balances_migration (y bb ss cplus : ℝ) (hy : 0 < y) (hbb : 0 < bb) (hss : 0 < ss)
    (ecplus : cplus = bb * ss / y) :
    deriv (fun y ↦ bb * ss / y) y = (-cplus) * deriv (fun y ↦ log (y / bb)) y := by
  subst ecplus
  have hder1 : HasDerivAt (fun y ↦ bb * ss / y) _ y :=
    (hasDerivAt_const _ (bb * ss)).fun_div (hasDerivAt_id' _) (by positivity)
  have hder2 : HasDerivAt (fun y ↦ log (y / bb)) _ y :=
    ((hasDerivAt_id' _).div_const bb).log (by positivity)
  rw [hder1.deriv, hder2.deriv]
  field_simp
  ring

/-- With ψ = log(y/bb), y·dψ/dy = 1: the migration term of the anion equals its diffusion term dy/dy = 1 in size. -/
theorem anion_diffusion_balances_migration (y bb : ℝ) (hy : 0 < y) (hbb : 0 < bb) :
    y * deriv (fun y ↦ log (y / bb)) y = 1 := by
  have hder : HasDerivAt (fun y ↦ log (y / bb)) _ y :=
    ((hasDerivAt_id' _).div_const bb).log (by positivity)
  rw [hder.deriv]
  field_simp

/-- With cmet = y − bb·ss/y and ψ = log(y/bb), the sum dcmet/dy + cmet·dψ/dy, which multiplies −D1·∇y in the flux of the metal ion, equals 2. -/
theorem metal_ion_flux_factor_eq_two (y bb ss cmet : ℝ) (hy : 0 < y) (hbb : 0 < bb) (hss : 0 < ss)
    (ecmet : cmet = y - bb * ss / y) :
    deriv (fun y ↦ y - bb * ss / y) y + cmet * deriv (fun y ↦ log (y / bb)) y = 2 := by
  subst ecmet
  have hder1 : HasDerivAt (fun y ↦ y - bb * ss / y) _ y :=
    (hasDerivAt_id' _).fun_sub ((hasDerivAt_const _ (bb * ss)).fun_div (hasDerivAt_id' _) (by positivity))
  have hder2 : HasDerivAt (fun y ↦ log (y / bb)) _ y :=
    ((hasDerivAt_id' _).div_const bb).log (by positivity)
  rw [hder1.deriv, hder2.deriv]
  field_simp
  ring

/-- For e1 > 0, the expression 2(1 + e1 − √(1 + e1))/e1 for the ratio of the limiting current with migration to that by diffusion alone equals 2/(1 + 1/√(1 + e1)). -/
theorem limiting_current_ratio_simplified (e1 : ℝ) (he1 : 0 < e1) :
    2 * (1 + e1 - √(1 + e1)) / e1 = 2 / (1 + 1 / √(1 + e1)) := by
  grind

/-- The local conductivity divided by F²/(RT), namely D1·cmet + D2·cplus + D3·y, equals (D1 + D3)·y + (D2 − D1)·bb·ss/y. -/
theorem conductivity_in_terms_of_anion_concentration (y bb ss D1 D2 D3 cmet cplus : ℝ) (hy : 0 < y) (hbb : 0 < bb) (hss : 0 < ss)
    (hD1 : 0 < D1) (hD2 : 0 < D2) (hD3 : 0 < D3) (ecmet : cmet = y - bb * ss / y)
    (ecplus : cplus = bb * ss / y) :
    D1 * cmet + D2 * cplus + D3 * y = (D1 + D3) * y + (D2 - D1) * bb * ss / y := by
  subst ecplus ecmet
  ring

/-- In units of RT/F, the diffusion potential is the total drop log(1 + e1)/2 minus the ohmic drop D1/(D1 + D3)·log(1 + (D1 + D3)·e1/(D2 + D3)). Its derivative with respect to e1 at e1 = 0 is 1/2 − D1/(D2 + D3). -/
theorem diffusion_potential_slope_at_zero_concentration_ratio (D1 D2 D3 : ℝ) (hD1 : 0 < D1) (hD2 : 0 < D2) (hD3 : 0 < D3) :
    deriv (fun e1 ↦ log (1 + e1) / 2 - D1 / (D1 + D3) * log (1 + (D1 + D3) * e1 / (D2 + D3))) 0 = 1 / 2 - D1 / (D2 + D3) := by
  have hder : HasDerivAt (fun e1 ↦ log (1 + e1) / 2 - D1 / (D1 + D3) * log (1 + (D1 + D3) * e1 / (D2 + D3))) _ 0 :=
    ((((hasDerivAt_id' _).const_add 1).log (by positivity)).div_const 2).fun_sub ((((((hasDerivAt_id' _).const_mul (D1 + D3)).div_const (D2 + D3)).const_add 1).log (by positivity)).const_mul (D1 / (D1 + D3)))
  rw [hder.deriv]
  field_simp
  ring

end LimitingCurrentAndPotentialDropAt
